import Mathlib

/-!
# On-resonance transmission of two coupled rings on one bus

A bus waveguide couples to ring 1, and ring 1 couples to ring 2, which has no bus of its own. The system is linear and in steady state, each ring has one mode without backscattering, and the couplers and the bus are lossless. k1 is the total energy decay rate of ring 1 without ring 2, ke the part of k1 that goes to the bus, and k2 the energy decay rate of ring 2 through internal loss. u is the coupling rate between the two mode amplitudes, and C = 4u²/(k1·k2) is the cooperativity. Field transmission is the ratio of outgoing to incoming bus amplitude, with the phase of the direct path set to zero. At the laser frequency, H0 is the field transmission with resonant ring 1 alone, and Ha that with both coupled rings resonant.
-/

open Real

namespace OnResonanceTransmissionOfTwoCoupled

/-- The field deficit with both rings on resonance, 1 − Ha, is the deficit of ring 1 alone, 1 − H0, divided by 1 + C. -/
theorem field_deficit_divided_by_one_add_cooperativity (k1 ke k2 u C H0 Ha : ℝ) (hk1 : 0 < k1) (hke : 0 < ke) (hk2 : 0 < k2) (hu : 0 < u)
    (eC : C = 4 * u ^ 2 / (k1 * k2)) (eH0 : H0 = 1 - 2 * ke / k1)
    (eHa : Ha = 1 - 2 * ke * k2 / (k1 * k2 + 4 * u ^ 2)) :
    1 - Ha = (1 - H0) / (1 + C) := by
  subst eHa eH0 eC
  field_simp
  ring

/-- The sum of the field transmissions with both rings on resonance and with ring 1 alone, expressed through the cooperativity and the decay rates k1 and ke of ring 1. -/
theorem sum_of_aligned_and_single_ring_transmissions (k1 ke k2 u C H0 Ha : ℝ) (hk1 : 0 < k1) (hke : 0 < ke) (hk2 : 0 < k2) (hu : 0 < u)
    (eC : C = 4 * u ^ 2 / (k1 * k2)) (eH0 : H0 = 1 - 2 * ke / k1)
    (eHa : Ha = 1 - 2 * ke * k2 / (k1 * k2 + 4 * u ^ 2)) :
    Ha + H0 = 2 * (C * (k1 - ke) - (2 * ke - k1)) / (k1 * (1 + C)) := by
  subst eHa eH0 eC
  field_simp
  ring

/-- With both rings on resonance, the transmitted power fraction Ha² and the fractions lost inside ring 1 (second term) and ring 2 (third term) add up to one. -/
theorem transmitted_and_lost_power_fractions_sum_to_one (k1 ke k2 u C Ha : ℝ) (hk1 : 0 < k1) (hke : 0 < ke) (hk2 : 0 < k2) (hu : 0 < u)
    (eC : C = 4 * u ^ 2 / (k1 * k2)) (eHa : Ha = 1 - 2 * ke * k2 / (k1 * k2 + 4 * u ^ 2)) :
    Ha ^ 2 + 4 * ke * (k1 - ke) / (k1 ^ 2 * (1 + C) ^ 2) + 4 * ke * C / (k1 * (1 + C) ^ 2) = 1 := by
  subst eHa eC
  field_simp
  ring

end OnResonanceTransmissionOfTwoCoupled
